import Mathlib

/-!
# Polarity and charge response of a two-level bond in cubic BN

In a molecular model of cubic BN, each bond is an independent two-level system of two orthonormal sp³ hybrids, one on nitrogen with energy xa and one on boron with energy xc. Their coupling is −uu, with uu > 0. The lower level is the bond, the upper one the antibond.

wx and ws both denote half the bond–antibond splitting, wx written with xa and xc, ws with vv = (xc − xa)/2. The polarity is pol = vv/ws. popb is the derivative of the bond level with respect to xa, equal to the weight of the nitrogen hybrid in the bond orbital. tt is an energy shift common to both hybrids.

The negative charge on nitrogen, in elementary charges, is four times the polarity minus a constant set by the core charges. xx is the bond length relative to its reference value; the coupling is assumed to vary as uu/xx². Raising xc alone changes vv by half as much.
-/

open Real

namespace PolarityAndChargeResponseOfA

/-- The derivative of the bond level with respect to the nitrogen hybrid energy is (1 + polarity)/2, with the polarity written as (xc − xa)/(2 wx). -/
theorem bond_level_deriv_eq_half_one_add_polarity (uu xa xc popb wx : ℝ) (huu : 0 < uu) (hne : 2 * wx ≠ 0)
    (epopb : popb = deriv (fun xa ↦ (xa + xc) / 2 - √(uu ^ 2 + ((xc - xa) / 2) ^ 2)) xa)
    (ewx : wx = √(uu ^ 2 + ((xc - xa) / 2) ^ 2)) :
    popb = (1 + (xc - xa) / (2 * wx)) / 2 := by
  subst ewx epopb
  have hder : HasDerivAt (fun xa ↦ (xa + xc) / 2 - √(uu ^ 2 + ((xc - xa) / 2) ^ 2)) _ xa :=
    (((hasDerivAt_id' _).add_const xc).div_const 2).fun_sub ((((((hasDerivAt_id' _).const_sub xc).div_const 2).fun_pow 2).const_add (uu ^ 2)).sqrt (by positivity))
  rw [hder.deriv]
  ring

/-- The derivative of the antibond level with respect to the nitrogen hybrid energy, minus that of the bond level, is the negative of the polarity. -/
theorem antibond_deriv_sub_bond_deriv_eq_neg_polarity (uu xa xc popb wx : ℝ) (huu : 0 < uu) (hne : 2 * wx ≠ 0)
    (epopb : popb = deriv (fun xa ↦ (xa + xc) / 2 - √(uu ^ 2 + ((xc - xa) / 2) ^ 2)) xa)
    (ewx : wx = √(uu ^ 2 + ((xc - xa) / 2) ^ 2)) :
    deriv (fun xa ↦ (xa + xc) / 2 + √(uu ^ 2 + ((xc - xa) / 2) ^ 2)) xa - popb = (-(xc - xa)) / (2 * wx) := by
  subst ewx epopb
  have hder1 : HasDerivAt (fun xa ↦ (xa + xc) / 2 + √(uu ^ 2 + ((xc - xa) / 2) ^ 2)) _ xa :=
    (((hasDerivAt_id' _).add_const xc).div_const 2).fun_add ((((((hasDerivAt_id' _).const_sub xc).div_const 2).fun_pow 2).const_add (uu ^ 2)).sqrt (by positivity))
  have hder2 : HasDerivAt (fun xa ↦ (xa + xc) / 2 - √(uu ^ 2 + ((xc - xa) / 2) ^ 2)) _ xa :=
    (((hasDerivAt_id' _).add_const xc).div_const 2).fun_sub ((((((hasDerivAt_id' _).const_sub xc).div_const 2).fun_pow 2).const_add (uu ^ 2)).sqrt (by positivity))
  rw [hder1.deriv, hder2.deriv]
  ring

/-- Raising both hybrid energies by the same amount tt leaves the derivative of the bond level with respect to the nitrogen hybrid energy unchanged. -/
theorem bond_level_deriv_unchanged_by_common_shift (uu tt xa xc popb : ℝ) (huu : 0 < uu) (htt : 0 < tt)
    (epopb : popb = deriv (fun xa ↦ (xa + xc) / 2 - √(uu ^ 2 + ((xc - xa) / 2) ^ 2)) xa) :
    deriv (fun xa ↦ (xa + (xc + tt)) / 2 - √(uu ^ 2 + ((xc + tt - xa) / 2) ^ 2)) (xa + tt) = popb := by
  subst epopb
  have hder1 : HasDerivAt (fun xa ↦ (xa + (xc + tt)) / 2 - √(uu ^ 2 + ((xc + tt - xa) / 2) ^ 2)) _ (xa + tt) :=
    (((hasDerivAt_id' _).add_const (xc + tt)).div_const 2).fun_sub ((((((hasDerivAt_id' _).const_sub (xc + tt)).div_const 2).fun_pow 2).const_add (uu ^ 2)).sqrt (by positivity))
  have hder2 : HasDerivAt (fun xa ↦ (xa + xc) / 2 - √(uu ^ 2 + ((xc - xa) / 2) ^ 2)) _ xa :=
    (((hasDerivAt_id' _).add_const xc).div_const 2).fun_sub ((((((hasDerivAt_id' _).const_sub xc).div_const 2).fun_pow 2).const_add (uu ^ 2)).sqrt (by positivity))
  rw [hder1.deriv, hder2.deriv]
  ring

/-- With vv fixed and the coupling varying as the inverse square of the bond length, the derivative of four times the polarity with respect to the relative bond length, taken at the reference length, is 8 pol (1 − pol²). -/
theorem four_polarity_deriv_relative_bond_length (uu vv ws pol : ℝ) (huu : 0 < uu) (hvv : 0 < vv) (ews : ws = √(uu ^ 2 + vv ^ 2))
    (epol : pol = vv / ws) :
    deriv (fun xx ↦ 4 * (vv / √(uu ^ 2 / xx ^ 4 + vv ^ 2))) 1 = 8 * pol * (1 - pol ^ 2) := by
  subst epol ews
  have hder : HasDerivAt (fun xx ↦ 4 * (vv / √(uu ^ 2 / xx ^ 4 + vv ^ 2))) _ 1 :=
    ((hasDerivAt_const _ vv).fun_div ((((hasDerivAt_const _ (uu ^ 2)).fun_div ((hasDerivAt_id' _).fun_pow 4) (by positivity)).add_const (vv ^ 2)).sqrt (by positivity)) (by positivity)).const_mul 4
  rw [hder.deriv]
  field_simp
  rw [Real.sq_sqrt (by positivity)]
  ring

/-- At fixed coupling, half the derivative of four times the polarity with respect to vv is 2 (1 − pol²)/ws. -/
theorem half_four_polarity_deriv_half_hybrid_separation (uu vv ws pol : ℝ) (huu : 0 < uu) (hvv : 0 < vv) (ews : ws = √(uu ^ 2 + vv ^ 2))
    (epol : pol = vv / ws) :
    deriv (fun vv ↦ 4 * (vv / √(uu ^ 2 + vv ^ 2))) vv / 2 = 2 * (1 - pol ^ 2) / ws := by
  subst epol ews
  have hder : HasDerivAt (fun vv ↦ 4 * (vv / √(uu ^ 2 + vv ^ 2))) _ vv :=
    ((hasDerivAt_id' _).fun_div ((((hasDerivAt_id' _).fun_pow 2).const_add (uu ^ 2)).sqrt (by positivity)) (by positivity)).const_mul 4
  rw [hder.deriv]
  field_simp
  ring

end PolarityAndChargeResponseOfA
